import Mathlib

/-!
# Joule heating and thermal runaway of an indium bump on glass

An indium bump on glass and its leads are heated by a constant current J. The heated path has a single temperature, and all its heat leaves through a constant thermal resistance k to the surroundings. Its electrical resistance is linear in temperature: r is its value at the original temperature of the surroundings, and a > 0 is the temperature coefficient referred to that same temperature. The linear law is extrapolated past melting where needed.

The steady temperature rise above the surroundings is th. The runaway current, at and above which the linear law gives no steady temperature, is 1/√(a·r·k). The surroundings may be warmed by g. The symbol u is a temperature rise of the path: above the warmed surroundings where the resistance law is re-referenced, and above the original surroundings elsewhere.
-/

open Real

namespace JouleHeatingAndThermalRunawayOf

/-- At the temperature rise th = J²rk/(1 − aJ²rk), with nonzero denominator, the Joule heating power equals the heat flow to the surroundings. -/
theorem joule_heating_eq_heat_removal_at_steady_rise (J r k a th : ℝ) (hJ : 0 < J) (hr : 0 < r) (hk : 0 < k) (ha : 0 < a)
    (hne : 1 - a * J ^ 2 * r * k ≠ 0) (eth : th = J ^ 2 * r * k / (1 - a * J ^ 2 * r * k)) :
    J ^ 2 * r * (1 + a * th) = th / k := by
  subst eth
  grind

/-- At the runaway current, the heating power minus the heat flow to the surroundings is 1/(a·k) for every positive temperature rise u. -/
theorem net_heating_power_at_runaway_current (r k a u : ℝ) (hr : 0 < r) (hk : 0 < k) (ha : 0 < a) (hu : 0 < u) :
    (1 / √(a * r * k)) ^ 2 * r * (1 + a * u) - u / k = 1 / (a * k) := by
  field_simp
  rw [Real.sq_sqrt (by positivity)]
  ring

/-- Referred to surroundings warmed by g, the same resistance law is again linear, with reference resistance r(1 + a·g) and temperature coefficient a/(1 + a·g). -/
theorem linear_resistance_referred_to_warmed_surroundings (r a u g : ℝ) (hr : 0 < r) (ha : 0 < a) (hu : 0 < u) (hg : 0 < g) :
    r * (1 + a * (g + u)) = r * (1 + a * g) * (1 + a / (1 + a * g) * u) := by
  field_simp
  ring

/-- The derivative of the logarithm of the resistance with respect to the temperature rise u, taken at u = g, is a/(1 + a·g). -/
theorem deriv_log_resistance_at_warmed_surroundings (r a g : ℝ) (hr : 0 < r) (ha : 0 < a) (hg : 0 < g) :
    deriv (fun u ↦ log (r * (1 + a * u))) g = a / (1 + a * g) := by
  have hder : HasDerivAt (fun u ↦ log (r * (1 + a * u))) _ g :=
    ((((hasDerivAt_id' _).const_mul a).const_add 1).const_mul r).log (by positivity)
  rw [hder.deriv]
  field_simp

end JouleHeatingAndThermalRunawayOf
